import Mathlib

/-!
# Photon occupation and power near open circuit in a narrow-band thermophotovoltaic cell

A black emitter at temperature T_e faces a photovoltaic cell at T_c < T_e. They exchange photons only in a narrow band of width δ just above the cell's gap E_g; a lossless filter returns all others. Each absorbed photon creates one electron-hole pair, and each extra recombination event sends one photon back to the emitter. The cell's luminescence follows the generalised Planck law with chemical potential qV, where V is the voltage and q the elementary charge.

In the first theorem, w = (E − μ)/(kT) for photon energy E, chemical potential μ and temperature T. In the second, x = E_g/(kT_c), s = T_c/T_e and y = qV/E_g. The function differentiated there is the electrical power per area, to leading order in δ, divided by b·E_g³·δ with b = 2π/(h³c²).
-/

open Real

namespace PhotonOccupationAndPowerNearOpen

/-- The derivative of the photon occupation f = 1/(exp(w) − 1) with respect to w is −f·(1 + f). -/
theorem deriv_photon_occupation (w : ℝ) (hw : 0 < w) (hne : exp w - 1 ≠ 0) :
    deriv (fun w ↦ 1 / (exp w - 1)) w = (-(1 / (exp w - 1))) * (1 + 1 / (exp w - 1)) := by
  have hder : HasDerivAt (fun w ↦ 1 / (exp w - 1)) _ w :=
    (hasDerivAt_const _ 1).fun_div ((hasDerivAt_id' _).exp.sub_const 1) hne
  rw [hder.deriv]
  field_simp
  ring

/-- At open circuit, where y = 1 − s, the derivative of the scaled power with respect to y is −(1 − s)·x·f_e·(1 + f_e). Here f_e = 1/(exp(x·s) − 1) is the photon occupation of the emitter's radiation at the gap energy. -/
theorem deriv_scaled_power_at_open_circuit (x s : ℝ) (hx : 0 < x) (hs : 0 < s) (hne : exp (x * s) - 1 ≠ 0)
    (hne1 : exp (x * (1 - (1 - s))) - 1 ≠ 0) :
    deriv (fun y ↦ y * (1 / (exp (x * s) - 1) - 1 / (exp (x * (1 - y)) - 1))) (1 - s) = (-(1 - s)) * x * (1 / (exp (x * s) - 1)) * (1 + 1 / (exp (x * s) - 1)) := by
  have hder : HasDerivAt (fun y ↦ y * (1 / (exp (x * s) - 1) - 1 / (exp (x * (1 - y)) - 1))) _ (1 - s) :=
    (hasDerivAt_id' _).fun_mul (((hasDerivAt_const _ 1).fun_div ((((hasDerivAt_id' _).const_sub 1).const_mul x).exp.sub_const 1) (by positivity)).const_sub (1 / (exp (x * s) - 1)))
  rw [hder.deriv]
  field_simp
  ring

end PhotonOccupationAndPowerNearOpen
